import Mathlib

/-!
# Cross-polarisation in the spin-temperature model: build-up curves and peak gain

Cross-polarisation transfers polarisation from abundant spins I to rare spins S, both locked at the Hartmann–Hahn match. The premises are high temperature, strong locking, one spin temperature per species, incoherent flip-flops, and relaxation of I only. The inverse spin temperatures u (of I) and v (of S), divided by the initial one of I, then obey du/dt = −εk(u−v)−ru and dv/dt = k(u−v), with u(0)=1, v(0)=0. The gain over direct excitation of S is (γ_I/γ_S)v, where γ denotes gyromagnetic ratios.

In the theorems, t is the contact time, k = 1/T_IS the transfer rate, r = 1/T_1ρ the rotating-frame relaxation rate of I, and q = T_IS/T_1ρ. The symbol e1 is ε, the heat capacity of the S spins divided by that of the I spins. Finally, vnr is v without relaxation (r=0), and v0 is v in the dilute limit (ε=0).
-/

open Real

namespace CrossPolarisationInTheSpinTemperature

/-- The discriminant ((1+ε)k + r)² − 4kr of the quadratic for the two decay rates equals (k−r)² + 2εk(k+r) + ε²k². -/
theorem decay_rate_discriminant_expansion (k r e1 : ℝ) (hk : 0 < k) (hr : 0 < r) (he1 : 0 < e1) :
    ((1 + e1) * k + r) ^ 2 - 4 * k * r = (k - r) ^ 2 + 2 * e1 * k * (k + r) + e1 ^ 2 * k ^ 2 := by
  ring

/-- For q > 0 and q ≠ 1, the expression q·ln q/(1−q), which is the logarithm of the dilute-limit peak gain in units of γ_I/γ_S, has the derivative (ln q + 1 − q)/(1−q)² with respect to q. -/
theorem derivative_of_log_dilute_peak_gain (q : ℝ) (hq : 0 < q) (hne : 1 - q ≠ 0) (hne1 : (1 - q) ^ 2 ≠ 0) :
    deriv (fun q ↦ q * log q / (1 - q)) q = (log q + 1 - q) / (1 - q) ^ 2 := by
  have hder : HasDerivAt (fun q ↦ q * log q / (1 - q)) _ q :=
    ((hasDerivAt_id' _).fun_mul ((hasDerivAt_id' _).log (by positivity))).fun_div ((hasDerivAt_id' _).const_sub 1) hne
  rw [hder.deriv]
  field_simp
  ring

end CrossPolarisationInTheSpinTemperature
